import Mathlib

/-!
# Permutation-symmetric atoms: stationary-state identities for two pumped three-level atoms and a dimension-counting step

Two identical atoms with levels g, e, r obey a Lindblad equation with local decay e→g (rate gam), pump g→r (rate w), transfer r→e (rate u) and collective decay (rate kap). All rates are positive, Gam = gam+kap and ss = Gam+w+u. The stationary populations of |gg⟩, (|eg⟩+|ge⟩)/√2 and (|eg⟩−|ge⟩)/√2, divided by that of |ee⟩, are xgg, xT and xS. The parameters eta3 and del3 enter through xT = Gam/w−del3+eta3 and xS = Gam/w−del3−eta3, so eta3 = (xT−xS)/2 is the dipole correlation divided by the |ee⟩ population. The closed forms eta3 = kap·ss·(w−Gam)/(w·(ss·(Gam+w)−kap²)), del3 = kap·eta3/ss and xgg = Gam²/w²+(w+u)·del3/w are taken as premises, with eta3's denominator assumed nonzero.

Separately, nn is a number of two-level atoms, treated as a positive real. Their permutation-symmetric operators span a space of dimension Σ(2j+1)², summed over the total spins j, with closed form (nn+1)(nn+2)(nn+3)/6.
-/

open Real

namespace PermutationSymmetricAtomsStationaryStateIdentities

/-- The closed forms satisfy the stationary balance of the |gg⟩ population, 2·w·xgg = Gam·(xT + xS) + 2·kap·eta3. -/
theorem closed_form_satisfies_ground_state_balance (gam kap w u Gam ss eta3 del3 xS xT xgg : ℝ) (hgam : 0 < gam) (hkap : 0 < kap)
    (hw : 0 < w) (hu : 0 < u) (hne : w * (ss * (Gam + w) - kap ^ 2) ≠ 0)
    (eGam : Gam = gam + kap) (ess : ss = Gam + w + u)
    (eeta3 : eta3 = kap * ss * (w - Gam) / (w * (ss * (Gam + w) - kap ^ 2)))
    (edel3 : del3 = kap * eta3 / ss) (exS : xS = Gam / w - del3 - eta3)
    (exT : xT = Gam / w - del3 + eta3) (exgg : xgg = Gam ^ 2 / w ^ 2 + (w + u) * del3 / w) :
    2 * w * xgg = Gam * (xT + xS) + 2 * kap * eta3 := by
  subst exgg exT exS edel3 eeta3 ess eGam
  field_simp
  ring

/-- The closed forms of eta3 and del3 satisfy (Gam + w)·eta3 = kap·(1 − Gam/w + del3), the stationary condition for the difference between the populations of (|eg⟩+|ge⟩)/√2 and (|eg⟩−|ge⟩)/√2. -/
theorem closed_form_satisfies_triplet_singlet_difference_balance (gam kap w u Gam ss eta3 del3 : ℝ) (hgam : 0 < gam) (hkap : 0 < kap) (hw : 0 < w)
    (hu : 0 < u) (hne : w * (ss * (Gam + w) - kap ^ 2) ≠ 0) (eGam : Gam = gam + kap)
    (ess : ss = Gam + w + u)
    (eeta3 : eta3 = kap * ss * (w - Gam) / (w * (ss * (Gam + w) - kap ^ 2)))
    (edel3 : del3 = kap * eta3 / ss) :
    (Gam + w) * eta3 = kap * (1 - Gam / w + del3) := by
  subst edel3 eeta3 ess eGam
  grind

/-- At the pump rate w = gam + kap, the closed-form expression for eta3 is zero for any positive transfer rate u. -/
theorem correlation_parameter_vanishes_when_pump_equals_total_decay (gam kap u : ℝ) (hgam : 0 < gam) (hkap : 0 < kap) (hu : 0 < u)
    (hne : (gam + kap) * ((gam + kap + (gam + kap) + u) * (gam + kap + (gam + kap)) - kap ^ 2) ≠ 0) :
    kap * (gam + kap + (gam + kap) + u) * (gam + kap - (gam + kap)) / ((gam + kap) * ((gam + kap + (gam + kap) + u) * (gam + kap + (gam + kap)) - kap ^ 2)) = 0 := by
  ring

/-- The cubic (nn+1)(nn+2)(nn+3)/6 exceeds its value at nn − 2 by (nn+1)², which is the term (2j+1)² for total spin j = nn/2. -/
theorem dimension_cubic_two_atom_increment_is_square (nn : ℝ) (hnn : 0 < nn) :
    (nn + 1) * (nn + 2) * (nn + 3) / 6 - (nn - 1) * nn * (nn + 1) / 6 = (nn + 1) ^ 2 := by
  ring

end PermutationSymmetricAtomsStationaryStateIdentities
